import Mathlib

/-!
# Precipitate growth in a doped layer: surface gradient and partial fractions

Equal spherical precipitates, fixed in number, grow from zero radius by absorbing excess dopant from a layer. The solution is dilute, the spheres are far apart, the diffusivity is constant, and the dissolved density at each surface has a radius-independent equilibrium value.

Around a sphere of radius a, steady diffusion gives the profile 1 − a/q, where q is the distance from the centre. This is the local excess over the equilibrium density divided by the mean excess in the matrix.

With conservation of dopant, the radius as a fraction of its final value, u, obeys u du/dτ = 1 − u³, where τ is a scaled time. Hence τ is the integral of v/(1 − v³) from 0 to u, where v is the scaled radius as integration variable.
-/

open Real

namespace PrecipitateGrowthInADopedLayer

/-- For a sphere of radius a > 0, the derivative of the normalized excess density 1 − a/q with respect to the distance q equals 1/a at the surface q = a. -/
theorem normalized_excess_gradient_at_surface (a : ℝ) (ha : 0 < a) :
    deriv (fun q ↦ 1 - a / q) a = 1 / a := by
  have hder : HasDerivAt (fun q ↦ 1 - a / q) _ a :=
    ((hasDerivAt_const _ a).fun_div (hasDerivAt_id' _) (by positivity)).const_sub 1
  rw [hder.deriv]
  field_simp
  ring

/-- For a scaled radius v > 0 with v ≠ 1, the integrand v/(1 − v³) of the scaled growth time equals the sum of 1/(3(1 − v)) and (v − 1)/(3(1 + v + v²)). -/
theorem growth_time_integrand_partial_fractions (v : ℝ) (hv : 0 < v) (hne : 1 - v ^ 3 ≠ 0) (hne1 : 3 * (1 - v) ≠ 0) :
    v / (1 - v ^ 3) = 1 / (3 * (1 - v)) + (v - 1) / (3 * (1 + v + v ^ 2)) := by
  grind

end PrecipitateGrowthInADopedLayer
